import Mathlib

/-!
# Negative effective U of the silicon vacancy in a Jahn–Teller model

The silicon vacancy states V⁺⁺, V⁺, V⁰ hold n = 0, 1, 2 electrons in an orbital of energy es, lowered by Fs·Q under one shared classical tetragonal distortion Q. Ks is the elastic constant and Us the repulsion between two electrons. Measured from undistorted V⁺⁺, the model energy is

En = n·es + Us·n(n−1)/2 − n·Fs·Q + Ks·Q²/2.

Emin is this energy at the relaxed distortion Q = n·Fs/Ks; Es0, Es1, Es2 are its values for n = 0, 1, 2. Js = Fs²/(2Ks) is the one-electron Jahn–Teller gain. The effective U is the energy change in 2V⁺ → V⁺⁺ + V⁰ for widely separated vacancies. At Fermi level μ, states are compared by their relaxed energy minus n·μ. Fs, Ks, Us, es, and n and Q where they are free variables, are positive reals.
-/

open Real

namespace NegativeEffectiveUOfTheSilicon

/-- If the n-electron state is wrongly assigned n times the one-electron gain Fs²/(2Ks), the coupling cancels and the effective U comes out as the bare repulsion Us. -/
theorem linear_gain_ansatz_gives_bare_repulsion (Fs Ks Us es : ℝ) (hFs : 0 < Fs) (hKs : 0 < Ks) (hUs : 0 < Us) (hes : 0 < es) :
    2 * es + Us * 2 * (2 - 1) / 2 - 2 * (Fs ^ 2 / (2 * Ks)) + (0 * es + Us * 0 * (0 - 1) / 2 - 0 * (Fs ^ 2 / (2 * Ks))) - 2 * (1 * es + Us * 1 * (1 - 1) / 2 - 1 * (Fs ^ 2 / (2 * Ks))) = Us := by
  ring

/-- At the one-electron distortion Q = Fs/Ks, two electrons have the energy 2·es + Us − 3·Js. -/
theorem two_electron_energy_at_one_electron_distortion (Fs Ks Us es Js : ℝ) (hFs : 0 < Fs) (hKs : 0 < Ks) (hUs : 0 < Us) (hes : 0 < es)
    (eJs : Js = Fs ^ 2 / (2 * Ks)) :
    2 * es + Us * 2 * (2 - 1) / 2 - 2 * Fs * (Fs / Ks) + Ks * (Fs / Ks) ^ 2 / 2 = 2 * es + Us - 3 * Js := by
  subst eJs
  field_simp
  ring

/-- The two-electron energy at Q = Fs/Ks lies Js below the supposed minimum obtained by giving each electron the one-electron gain. -/
theorem trial_energy_lies_below_linear_gain_ansatz (Fs Ks Us es Js : ℝ) (hFs : 0 < Fs) (hKs : 0 < Ks) (hUs : 0 < Us) (hes : 0 < es)
    (eJs : Js = Fs ^ 2 / (2 * Ks)) :
    2 * es + Us * 2 * (2 - 1) / 2 - 2 * Fs * (Fs / Ks) + Ks * (Fs / Ks) ^ 2 / 2 = 2 * es + Us * 2 * (2 - 1) / 2 - 2 * (Fs ^ 2 / (2 * Ks)) - Js := by
  subst eJs
  field_simp
  ring

/-- For two electrons, the force −dEn/dQ at the one-electron distortion Q = Fs/Ks equals Fs. -/
theorem two_electron_force_at_one_electron_distortion (Fs Ks Us es : ℝ) (hFs : 0 < Fs) (hKs : 0 < Ks) (hUs : 0 < Us) (hes : 0 < es) :
    -deriv (fun Q ↦ 2 * es + Us * 2 * (2 - 1) / 2 - 2 * Fs * Q + Ks * Q ^ 2 / 2) (Fs / Ks) = Fs := by
  have hder : HasDerivAt (fun Q ↦ 2 * es + Us * 2 * (2 - 1) / 2 - 2 * Fs * Q + Ks * Q ^ 2 / 2) _ (Fs / Ks) :=
    (((hasDerivAt_id' _).const_mul (2 * Fs)).const_sub (2 * es + Us * 2 * (2 - 1) / 2)).fun_add ((((hasDerivAt_id' _).fun_pow 2).const_mul Ks).div_const 2)
  rw [hder.deriv]
  grind

/-- The energy of n electrons equals n·es + Us·n(n−1)/2, plus the harmonic term Ks·(Q − n·Fs/Ks)²/2, minus n²·Fs²/(2Ks). -/
theorem energy_completed_square (Q Fs Ks Us es n En : ℝ) (hQ : 0 < Q) (hFs : 0 < Fs) (hKs : 0 < Ks) (hUs : 0 < Us)
    (hes : 0 < es) (hn : 0 < n)
    (eEn : En = n * es + Us * n * (n - 1) / 2 - n * Fs * Q + Ks * Q ^ 2 / 2) :
    En = n * es + Us * n * (n - 1) / 2 + Ks * (Q - n * Fs / Ks) ^ 2 / 2 - n ^ 2 * Fs ^ 2 / (2 * Ks) := by
  subst eEn
  field_simp
  ring

/-- The derivative of the n-electron energy with respect to the distortion vanishes at Q = n·Fs/Ks. -/
theorem energy_stationary_at_relaxed_distortion (Fs Ks Us es n : ℝ) (hFs : 0 < Fs) (hKs : 0 < Ks) (hUs : 0 < Us) (hes : 0 < es)
    (hn : 0 < n) :
    deriv (fun Q ↦ n * es + Us * n * (n - 1) / 2 - n * Fs * Q + Ks * Q ^ 2 / 2) (n * Fs / Ks) = 0 := by
  have hder : HasDerivAt (fun Q ↦ n * es + Us * n * (n - 1) / 2 - n * Fs * Q + Ks * Q ^ 2 / 2) _ (n * Fs / Ks) :=
    (((hasDerivAt_id' _).const_mul (n * Fs)).const_sub (n * es + Us * n * (n - 1) / 2)).fun_add ((((hasDerivAt_id' _).fun_pow 2).const_mul Ks).div_const 2)
  rw [hder.deriv]
  grind

/-- At Q = n·Fs/Ks, the energy lies n²·Js below its undistorted value n·es + Us·n(n−1)/2. -/
theorem relaxation_gain_quadratic_in_electron_number (Fs Ks Us es n Emin Js : ℝ) (hFs : 0 < Fs) (hKs : 0 < Ks) (hUs : 0 < Us) (hes : 0 < es)
    (hn : 0 < n)
    (eEmin : Emin = n * es + Us * n * (n - 1) / 2 - n * Fs * (n * Fs / Ks) + Ks * (n * Fs / Ks) ^ 2 / 2)
    (eJs : Js = Fs ^ 2 / (2 * Ks)) :
    Emin = n * es + Us * n * (n - 1) / 2 - n ^ 2 * Js := by
  subst eJs eEmin
  field_simp
  ring

/-- The effective U formed from the relaxed energies, Es2 + Es0 − 2·Es1, equals Us − Fs²/Ks. -/
theorem effective_u_eq_repulsion_minus_coupling_term (Fs Ks Us es Es0 Es1 Es2 : ℝ) (hFs : 0 < Fs) (hKs : 0 < Ks) (hUs : 0 < Us) (hes : 0 < es)
    (eEs0 : Es0 = 0 * es + Us * 0 * (0 - 1) / 2 - 0 * Fs * (0 * Fs / Ks) + Ks * (0 * Fs / Ks) ^ 2 / 2)
    (eEs1 : Es1 = 1 * es + Us * 1 * (1 - 1) / 2 - 1 * Fs * (1 * Fs / Ks) + Ks * (1 * Fs / Ks) ^ 2 / 2)
    (eEs2 : Es2 = 2 * es + Us * 2 * (2 - 1) / 2 - 2 * Fs * (2 * Fs / Ks) + Ks * (2 * Fs / Ks) ^ 2 / 2) :
    Es2 + Es0 - 2 * Es1 = Us - Fs ^ 2 / Ks := by
  subst eEs2 eEs1 eEs0
  field_simp
  ring

/-- The Fermi level at which V⁺⁺ and V⁺ cross, Es1 − Es0, equals es − Js. -/
theorem transition_level_double_plus_to_plus (Fs Ks Us es Es0 Es1 Js : ℝ) (hFs : 0 < Fs) (hKs : 0 < Ks) (hUs : 0 < Us) (hes : 0 < es)
    (eEs0 : Es0 = 0 * es + Us * 0 * (0 - 1) / 2 - 0 * Fs * (0 * Fs / Ks) + Ks * (0 * Fs / Ks) ^ 2 / 2)
    (eEs1 : Es1 = 1 * es + Us * 1 * (1 - 1) / 2 - 1 * Fs * (1 * Fs / Ks) + Ks * (1 * Fs / Ks) ^ 2 / 2)
    (eJs : Js = Fs ^ 2 / (2 * Ks)) :
    Es1 - Es0 = es - Js := by
  subst eJs eEs1 eEs0
  field_simp
  ring

/-- The Fermi level at which V⁺ and V⁰ cross, Es2 − Es1, equals es + Us − 3·Js. -/
theorem transition_level_plus_to_neutral (Fs Ks Us es Es1 Es2 Js : ℝ) (hFs : 0 < Fs) (hKs : 0 < Ks) (hUs : 0 < Us) (hes : 0 < es)
    (eEs1 : Es1 = 1 * es + Us * 1 * (1 - 1) / 2 - 1 * Fs * (1 * Fs / Ks) + Ks * (1 * Fs / Ks) ^ 2 / 2)
    (eEs2 : Es2 = 2 * es + Us * 2 * (2 - 1) / 2 - 2 * Fs * (2 * Fs / Ks) + Ks * (2 * Fs / Ks) ^ 2 / 2)
    (eJs : Js = Fs ^ 2 / (2 * Ks)) :
    Es2 - Es1 = es + Us - 3 * Js := by
  subst eJs eEs2 eEs1
  field_simp
  ring

/-- The Fermi level at which V⁺⁺ and V⁰ cross, (Es2 − Es0)/2, equals es + Us/2 − 2·Js. -/
theorem transition_level_double_plus_to_neutral (Fs Ks Us es Es0 Es2 Js : ℝ) (hFs : 0 < Fs) (hKs : 0 < Ks) (hUs : 0 < Us) (hes : 0 < es)
    (eEs0 : Es0 = 0 * es + Us * 0 * (0 - 1) / 2 - 0 * Fs * (0 * Fs / Ks) + Ks * (0 * Fs / Ks) ^ 2 / 2)
    (eEs2 : Es2 = 2 * es + Us * 2 * (2 - 1) / 2 - 2 * Fs * (2 * Fs / Ks) + Ks * (2 * Fs / Ks) ^ 2 / 2)
    (eJs : Js = Fs ^ 2 / (2 * Ks)) :
    (Es2 - Es0) / 2 = es + Us / 2 - 2 * Js := by
  subst eJs eEs2 eEs0
  field_simp
  ring

/-- At the Fermi level μ = (Es2 − Es0)/2, where V⁺⁺ and V⁰ cross, the energy of V⁺ relative to V⁺⁺, Es1 − μ − Es0, equals −(Us − 2·Js)/2. This is minus half the effective U. -/
theorem plus_state_offset_at_crossing_eq_neg_half_effective_u (Fs Ks Us es Es0 Es1 Es2 Js : ℝ) (hFs : 0 < Fs) (hKs : 0 < Ks) (hUs : 0 < Us)
    (hes : 0 < es)
    (eEs0 : Es0 = 0 * es + Us * 0 * (0 - 1) / 2 - 0 * Fs * (0 * Fs / Ks) + Ks * (0 * Fs / Ks) ^ 2 / 2)
    (eEs1 : Es1 = 1 * es + Us * 1 * (1 - 1) / 2 - 1 * Fs * (1 * Fs / Ks) + Ks * (1 * Fs / Ks) ^ 2 / 2)
    (eEs2 : Es2 = 2 * es + Us * 2 * (2 - 1) / 2 - 2 * Fs * (2 * Fs / Ks) + Ks * (2 * Fs / Ks) ^ 2 / 2)
    (eJs : Js = Fs ^ 2 / (2 * Ks)) :
    Es1 - (Es2 - Es0) / 2 - Es0 = (-(Us - 2 * Js)) / 2 := by
  subst eJs eEs2 eEs1 eEs0
  field_simp
  ring

end NegativeEffectiveUOfTheSilicon
